import Mathlib

/-!
# Pressure exponent of silicon oxidation time: correction to Henry's law

Silicon oxidizes in dry oxygen at pressure pp, reaching oxide thickness xx at time t, with xx² + A·xx = Bt, B ∝ C*, B/A ∝ (C*)^nn; C* is the dissolved O₂ concentration. The pressure exponent is m = −∂ln(t)/∂ln(pp) at fixed thickness and temperature. Gas with compressibility factor 1 + bb·pp/RT (bb: second virial coefficient; RT: gas constant times temperature), in equilibrium with dilute dissolved O₂ of constant partial molar volume vv, gives C* = K·Cs, where K is Henry's constant, Cs = pp·exp(ee) and ee = (bb − vv)·pp/RT. The crossover length A is AA under Henry's law (ee = 0) and Ae after correction. The parabolic term's share of t is correspondingly Wz (also ww) and We. Mz is the Henry's-law exponent; the corrected exponent is m = (1 + ee)(xx + nn·Ae)/(xx + Ae). trat is corrected time divided by Henry's-law time.
-/

open Real

namespace PressureExponentOfSiliconOxidationTime

/-- The Henry's-law pressure exponent (xx + nn·AA)/(xx + AA) equals nn plus (1 − nn) times the parabolic share xx/(xx + AA). -/
theorem henry_exponent_in_terms_of_parabolic_share (xx AA nn : ℝ) (hxx : 0 < xx) (hAA : 0 < AA) (hnn : 0 < nn) :
    (xx + nn * AA) / (xx + AA) = nn + (1 - nn) * xx / (xx + AA) := by
  field_simp
  ring

/-- With solubility proportional to pp·exp((bb − vv)·pp/RT), the pressure-dependent part of the chemical potential of dissolved oxygen has a pressure derivative equal to the molar volume of the gas, (1 + bb·pp/RT)·RT/pp. -/
theorem solute_potential_slope_eq_gas_molar_volume (pp bb vv RT : ℝ) (hpp : 0 < pp) (hbb : 0 < bb) (hvv : 0 < vv) (hRT : 0 < RT) :
    deriv (fun pp ↦ vv * pp + RT * log (pp * exp ((bb - vv) * pp / RT))) pp = (1 + bb * pp / RT) * RT / pp := by
  have hder : HasDerivAt (fun pp ↦ vv * pp + RT * log (pp * exp ((bb - vv) * pp / RT))) _ pp :=
    ((hasDerivAt_id' _).const_mul vv).fun_add ((((hasDerivAt_id' _).fun_mul (((hasDerivAt_id' _).const_mul (bb - vv)).div_const RT).exp).log (by positivity)).const_mul RT)
  rw [hder.deriv]
  field_simp
  ring

/-- The logarithmic derivative of the corrected solubility with respect to pressure, (pp/Cs)·dCs/dpp, equals 1 + (bb − vv)·pp/RT. -/
theorem solubility_log_derivative_in_pressure (pp bb vv RT Cs : ℝ) (hpp : 0 < pp) (hbb : 0 < bb) (hvv : 0 < vv) (hRT : 0 < RT)
    (eCs : Cs = pp * exp ((bb - vv) * pp / RT)) :
    pp * deriv (fun pp ↦ pp * exp ((bb - vv) * pp / RT)) pp / Cs = 1 + (bb - vv) * pp / RT := by
  subst eCs
  have hder : HasDerivAt (fun pp ↦ pp * exp ((bb - vv) * pp / RT)) _ pp :=
    (hasDerivAt_id' _).fun_mul (((hasDerivAt_id' _).const_mul (bb - vv)).div_const RT).exp
  rw [hder.deriv]
  field_simp

/-- At zero oxide thickness, the expression for the corrected pressure exponent equals nn·(1 + ee). -/
theorem corrected_exponent_at_zero_thickness (AA nn ee : ℝ) (hAA : 0 < AA) (hnn : 0 < nn) (hne : 0 + AA * exp ((1 - nn) * ee) ≠ 0) :
    (1 + ee) * ((0 + nn * (AA * exp ((1 - nn) * ee))) / (0 + AA * exp ((1 - nn) * ee))) = nn * (1 + ee) := by
  field_simp
  ring

/-- The derivative of the corrected parabolic share We with respect to ee is −(1 − nn)·We·(1 − We). -/
theorem parabolic_share_deriv_in_correction (xx AA nn ee Ae We : ℝ) (hxx : 0 < xx) (hAA : 0 < AA) (hnn : 0 < nn)
    (eAe : Ae = AA * exp ((1 - nn) * ee)) (eWe : We = xx / (xx + Ae)) :
    deriv (fun ee ↦ xx / (xx + AA * exp ((1 - nn) * ee))) ee = (-(1 - nn)) * We * (1 - We) := by
  subst eWe eAe
  have hder : HasDerivAt (fun ee ↦ xx / (xx + AA * exp ((1 - nn) * ee))) _ ee :=
    (hasDerivAt_const _ xx).fun_div ((((hasDerivAt_id' _).const_mul (1 - nn)).exp.const_mul AA).const_add xx) (by positivity)
  rw [hder.deriv]
  field_simp
  ring

/-- The factor (xx + nn·Ae)/(xx + Ae) of the corrected exponent, with Ae = AA·exp((1 − nn)·ee), has derivative −(1 − nn)²·We·(1 − We) with respect to ee. -/
theorem exponent_thickness_factor_deriv_in_correction (xx AA nn ee Ae We : ℝ) (hxx : 0 < xx) (hAA : 0 < AA) (hnn : 0 < nn)
    (eAe : Ae = AA * exp ((1 - nn) * ee)) (eWe : We = xx / (xx + Ae)) :
    deriv (fun ee ↦ (xx + nn * (AA * exp ((1 - nn) * ee))) / (xx + AA * exp ((1 - nn) * ee))) ee = (-(1 - nn) ^ 2) * We * (1 - We) := by
  subst eWe eAe
  have hder : HasDerivAt (fun ee ↦ (xx + nn * (AA * exp ((1 - nn) * ee))) / (xx + AA * exp ((1 - nn) * ee))) _ ee :=
    (((((hasDerivAt_id' _).const_mul (1 - nn)).exp.const_mul AA).const_mul nn).const_add xx).fun_div ((((hasDerivAt_id' _).const_mul (1 - nn)).exp.const_mul AA).const_add xx) (by positivity)
  rw [hder.deriv]
  field_simp
  ring

/-- The expression nn + (1 − nn)·ww − (1 − nn)²·ww·(1 − ww), which is the first-order coefficient of ee in the pressure exponent, has derivative (1 − nn)·(1 − (1 − nn)(1 − 2·ww)) with respect to ww. -/
theorem first_correction_coefficient_deriv_in_parabolic_share (nn ww : ℝ) (hnn : 0 < nn) (hww : 0 < ww) :
    deriv (fun ww ↦ nn + (1 - nn) * ww - (1 - nn) ^ 2 * ww * (1 - ww)) ww = (1 - nn) * (1 - (1 - nn) * (1 - 2 * ww)) := by
  have hder : HasDerivAt (fun ww ↦ nn + (1 - nn) * ww - (1 - nn) ^ 2 * ww * (1 - ww)) _ ww :=
    (((hasDerivAt_id' _).const_mul (1 - nn)).const_add nn).fun_sub (((hasDerivAt_id' _).const_mul ((1 - nn) ^ 2)).fun_mul ((hasDerivAt_id' _).const_sub 1))
  rw [hder.deriv]
  ring

/-- The ratio of the corrected oxidation time to the Henry's-law time is the mean of exp(−ee) and exp(−nn·ee), weighted by the parabolic share Wz and the linear share 1 − Wz. -/
theorem time_ratio_eq_weighted_mean_of_exponentials (xx AA nn ee Wz trat : ℝ) (hxx : 0 < xx) (hAA : 0 < AA) (hnn : 0 < nn)
    (eWz : Wz = xx / (xx + AA))
    (etrat : trat = (xx ^ 2 * exp (-ee) + xx * AA * exp ((-nn) * ee)) / (xx ^ 2 + xx * AA)) :
    trat = Wz * exp (-ee) + (1 - Wz) * exp ((-nn) * ee) := by
  subst etrat eWz
  field_simp
  ring

/-- If the Henry's-law exponent Mz at thickness xx differs from nn, then xx·(1 − Mz)/(Mz − nn) returns the crossover length AA. -/
theorem crossover_length_from_henry_exponent (xx AA nn Mz : ℝ) (hxx : 0 < xx) (hAA : 0 < AA) (hnn : 0 < nn) (hne : Mz - nn ≠ 0)
    (eMz : Mz = (xx + nn * AA) / (xx + AA)) :
    xx * (1 - Mz) / (Mz - nn) = AA := by
  subst eMz
  grind

/-- At thickness xx = √nn·AA, and for nn ≠ 1, the factor G = (1 + nn + xx/AA + nn·AA/xx)/(1 − nn) equals (1 + √nn)/(1 − √nn). Here G is the coefficient of −ee in the first-order logarithmic error of a crossover length deduced with the Henry's-law formula. -/
theorem amplification_factor_at_sqrt_n_times_crossover_length (AA nn : ℝ) (hAA : 0 < AA) (hnn : 0 < nn) (hne : 1 - nn ≠ 0) (hne1 : 1 - √nn ≠ 0) :
    (1 + nn + √nn * AA / AA + nn * AA / (√nn * AA)) / (1 - nn) = (1 + √nn) / (1 - √nn) := by
  grind

end PressureExponentOfSiliconOxidationTime
